import Mathlib

/-!
# Transmission of light from a GaAs crystal into air, directly or through an encapsulant

Light leaves a GaAs crystal of refractive index m through a plane face into air, whose index is 1. The media are lossless, isotropic and nonmagnetic. At normal incidence the Fresnel formulas give the transmittance 4m/(m + 1)², the transmitted fraction of the power.

For a tilted, s-polarised ray, w = sin²θ₁, where θ₁ is the angle to the normal inside the crystal. The transmittance is then 4u/(1 + u)², where u = cos θ₂/(m cos θ₁) and θ₂ is the angle in air. Snell's law gives u² = (1 − m²w)/(m²(1 − w)).

An encapsulant of refractive index g may lie between crystal and air, with parallel faces. Light then crosses both faces at normal incidence, and only light transmitted at its first arrival at each face is counted.
-/

open Real

namespace TransmissionOfLightFromAGaas

/-- The derivative of the normal-incidence transmittance 4m/(m + 1)² from crystal to air with respect to the crystal index m is 4(1 − m)/(m + 1)³. -/
theorem deriv_normal_transmittance_wrt_crystal_index (m : ℝ) (hm : 0 < m) :
    deriv (fun m ↦ 4 * m / (m + 1) ^ 2) m = 4 * (1 - m) / (m + 1) ^ 3 := by
  have hder : HasDerivAt (fun m ↦ 4 * m / (m + 1) ^ 2) _ m :=
    ((hasDerivAt_id' _).const_mul 4).fun_div (((hasDerivAt_id' _).add_const 1).fun_pow 2) (by positivity)
  rw [hder.deriv]
  field_simp
  ring

/-- The derivative of u² = (1 − m²w)/(m²(1 − w)) with respect to w, the squared sine of the internal angle, is (1 − m²)/(m²(1 − w)²). -/
theorem deriv_u_sq_wrt_sin_sq_internal_angle (m w : ℝ) (hm : 0 < m) (hw : 0 < w) (hne : m ^ 2 * (1 - w) ≠ 0)
    (hne1 : m ^ 2 * (1 - w) ^ 2 ≠ 0) :
    deriv (fun w ↦ (1 - m ^ 2 * w) / (m ^ 2 * (1 - w))) w = (1 - m ^ 2) / (m ^ 2 * (1 - w) ^ 2) := by
  have hder : HasDerivAt (fun w ↦ (1 - m ^ 2 * w) / (m ^ 2 * (1 - w))) _ w :=
    (((hasDerivAt_id' _).const_mul (m ^ 2)).const_sub 1).fun_div (((hasDerivAt_id' _).const_sub 1).const_mul (m ^ 2)) hne
  rw [hder.deriv]
  field_simp
  ring

/-- The product of the transmittances from crystal to encapsulant and from encapsulant to air, divided by the transmittance from crystal directly to air, equals the square of 2g(m + 1)/((m + g)(g + 1)). -/
theorem encapsulated_to_direct_transmittance_ratio_eq_sq (m g : ℝ) (hm : 0 < m) (hg : 0 < g) :
    4 * m * g / (m + g) ^ 2 * (4 * g / (g + 1) ^ 2) / (4 * m / (m + 1) ^ 2) = (2 * g * (m + 1) / ((m + g) * (g + 1))) ^ 2 := by
  field_simp
  ring

/-- In the fraction 2g(m + 1)/((m + g)(g + 1)), whose square is the transmittance ratio with and without encapsulant, the numerator minus the denominator equals (g − 1)(m − g). -/
theorem transmittance_ratio_root_num_sub_den_factored (m g : ℝ) (hm : 0 < m) (hg : 0 < g) :
    2 * g * (m + 1) - (m + g) * (g + 1) = (g - 1) * (m - g) := by
  ring

end TransmissionOfLightFromAGaas
